import Mathlib

/-!
# Splitting of the cubic-box level 27E₀ when one edge is changed

A particle of constant isotropic mass m moves in a box with edges L, L and L′. The potential is zero inside, and the wave function vanishes on the walls. A state is labelled by positive integers (n₁, n₂, n₃), with n₃ belonging to the edge L′. Its energy E is taken as given by E/E₀ = n₁² + n₂² + lam·n₃², where E₀ = π²ħ²/(2mL²) and lam = (L/L′)² is the positive squared ratio of the edges. In the cube, lam = 1, the states (3,3,3), (5,1,1), (1,5,1) and (1,1,5) share the energy 27E₀. This degeneracy is accidental, since no permutation of the quantum numbers turns (3,3,3) into the other three. The theorems evaluate differences of E/E₀ between these states for general lam.
-/

open Real

namespace SplittingOfTheCubicBoxLevel

/-- In units of E₀, the energy of the state (1,5,1) minus that of the state (3,3,3) equals 8(1 − lam). -/
theorem energy_151_sub_energy_333 (lam : ℝ) (hlam : 0 < lam) :
    1 ^ 2 + 5 ^ 2 + lam * 1 ^ 2 - (3 ^ 2 + 3 ^ 2 + lam * 3 ^ 2) = 8 * (1 - lam) := by
  ring

/-- In units of E₀, the energy of the state (3,3,3) minus that of the state (1,1,5) equals 16(1 − lam). -/
theorem energy_333_sub_energy_115 (lam : ℝ) (hlam : 0 < lam) :
    3 ^ 2 + 3 ^ 2 + lam * 3 ^ 2 - (1 ^ 2 + 1 ^ 2 + lam * 5 ^ 2) = 16 * (1 - lam) := by
  ring

end SplittingOfTheCubicBoxLevel
